import Mathlib

/-!
# Orbital mass enhancement of a confined electron by an in-plane magnetic field

An electron (charge −e) in a parabolic band has mass m1 along x and y, and m3 along the growth direction z. It is confined harmonically, with zero-field angular frequencies w along z and u along y. A uniform field B points along x, with vector potential (0, −Bz, 0); b = eB. The canonical momenta along y and z are p and pz; v is the mean velocity along y.

Uz = (p − bz)²/(2·m1) + m3·w²·z²/2 is the kinetic energy along y plus the vertical potential. wc2 = b²/(m1·m3) is the squared cyclotron frequency, Om2 = w² + wc2, and ms = m1·(1 + b²/(m1·m3·w²)) is the enhanced mass along y. With lam = b/(m1·m3·Om2), lam·p is the height minimizing Uz, and y1 = y − lam·pz is a shifted lateral coordinate. Coordinates, momenta and parameters are treated as positive reals.
-/

open Real

namespace OrbitalMassEnhancementOfAConfined

/-- The kinetic energy along y plus the vertical potential equals the zero-field kinetic term p²/(2·m1), a term −b·p·z/m1 linear in z, and a harmonic potential in z with mass m3 and squared frequency Om2. -/
theorem kinetic_plus_vertical_potential_expanded (b m1 m3 w p z wc2 Om2 Uz : ℝ) (hb : 0 < b) (hm1 : 0 < m1) (hm3 : 0 < m3) (hw : 0 < w)
    (hp : 0 < p) (hz : 0 < z) (ewc2 : wc2 = b ^ 2 / (m1 * m3)) (eOm2 : Om2 = w ^ 2 + wc2)
    (eUz : Uz = (p - b * z) ^ 2 / (2 * m1) + m3 * w ^ 2 * z ^ 2 / 2) :
    Uz = p ^ 2 / (2 * m1) - b * p * z / m1 + m3 * Om2 * z ^ 2 / 2 := by
  subst eUz eOm2 ewc2
  field_simp
  ring

/-- The kinetic energy along y plus the vertical potential equals a kinetic term p²/(2·ms) with the enhanced mass, plus a harmonic potential with mass m3 and squared frequency Om2 centred at z = lam·p. -/
theorem completed_square_gives_enhanced_mass (b m1 m3 w p z wc2 Om2 Uz lam ms : ℝ) (hb : 0 < b) (hm1 : 0 < m1) (hm3 : 0 < m3)
    (hw : 0 < w) (hp : 0 < p) (hz : 0 < z) (ewc2 : wc2 = b ^ 2 / (m1 * m3))
    (eOm2 : Om2 = w ^ 2 + wc2)
    (eUz : Uz = (p - b * z) ^ 2 / (2 * m1) + m3 * w ^ 2 * z ^ 2 / 2)
    (elam : lam = b / (m1 * m3 * Om2)) (ems : ms = m1 * (1 + b ^ 2 / (m1 * m3 * w ^ 2))) :
    Uz = p ^ 2 / (2 * ms) + m3 * Om2 * (z - lam * p) ^ 2 / 2 := by
  subst ems elam eUz eOm2 ewc2
  field_simp
  ring

/-- At momentum p = ms·v, the vertical displacement lam·p equals the Lorentz force b·v divided by the vertical spring constant m3·w². -/
theorem displacement_eq_lorentz_force_over_spring_constant (b m1 m3 w v wc2 Om2 lam ms : ℝ) (hb : 0 < b) (hm1 : 0 < m1) (hm3 : 0 < m3) (hw : 0 < w)
    (hv : 0 < v) (ewc2 : wc2 = b ^ 2 / (m1 * m3)) (eOm2 : Om2 = w ^ 2 + wc2)
    (elam : lam = b / (m1 * m3 * Om2)) (ems : ms = m1 * (1 + b ^ 2 / (m1 * m3 * w ^ 2))) :
    lam * ms * v = b * v / (m3 * w ^ 2) := by
  subst ems elam eOm2 ewc2
  field_simp

/-- The kinetic energy m1·v²/2 plus the vertical potential energy at the displacement lam·ms·v equals ms·v²/2, the kinetic energy with the enhanced mass. -/
theorem kinetic_plus_displacement_energy_eq_enhanced_kinetic_energy (b m1 m3 w v wc2 Om2 lam ms : ℝ) (hb : 0 < b) (hm1 : 0 < m1) (hm3 : 0 < m3) (hw : 0 < w)
    (hv : 0 < v) (ewc2 : wc2 = b ^ 2 / (m1 * m3)) (eOm2 : Om2 = w ^ 2 + wc2)
    (elam : lam = b / (m1 * m3 * Om2)) (ems : ms = m1 * (1 + b ^ 2 / (m1 * m3 * w ^ 2))) :
    m1 * v ^ 2 / 2 + m3 * w ^ 2 * (lam * ms * v) ^ 2 / 2 = ms * v ^ 2 / 2 := by
  subst ems elam eOm2 ewc2
  field_simp

/-- With y = y1 + lam·pz, the lateral potential m1·u²·y²/2 splits into the same harmonic potential in y1 and the remainder m1·u²·(lam·y1·pz + lam²·pz²/2). -/
theorem lateral_potential_in_shifted_coordinate (b m1 m3 w u y1 pz wc2 Om2 lam : ℝ) (hb : 0 < b) (hm1 : 0 < m1) (hm3 : 0 < m3)
    (hw : 0 < w) (hu : 0 < u) (hy1 : 0 < y1) (hpz : 0 < pz) (ewc2 : wc2 = b ^ 2 / (m1 * m3))
    (eOm2 : Om2 = w ^ 2 + wc2) (elam : lam = b / (m1 * m3 * Om2)) :
    m1 * u ^ 2 * (y1 + lam * pz) ^ 2 / 2 = m1 * u ^ 2 * y1 ^ 2 / 2 + m1 * u ^ 2 * (lam * y1 * pz + lam ^ 2 * pz ^ 2 / 2) := by
  subst elam eOm2 ewc2
  ring

/-- The lateral spring constant m1·u² divided by the enhanced mass ms equals the squared zero-field frequency u² multiplied by w²/Om2. -/
theorem squared_lateral_frequency_with_enhanced_mass (b m1 m3 w u wc2 Om2 ms : ℝ) (hb : 0 < b) (hm1 : 0 < m1) (hm3 : 0 < m3) (hw : 0 < w)
    (hu : 0 < u) (ewc2 : wc2 = b ^ 2 / (m1 * m3)) (eOm2 : Om2 = w ^ 2 + wc2)
    (ems : ms = m1 * (1 + b ^ 2 / (m1 * m3 * w ^ 2))) :
    m1 * u ^ 2 / ms = u ^ 2 * w ^ 2 / Om2 := by
  subst ems eOm2 ewc2
  field_simp

end OrbitalMassEnhancementOfAConfined
